import Mathlib

/-!
# Ligand-exchange etching of GaF₃: surface cycle rates and equilibrium pressure exponent

Consider the hypothetical reaction GaF₃(s) + Al(CH₃)₃(g) ⇌ Ga(CH₃)₃(g) + AlF₃(g) with ideal gases; pl is the current Al(CH₃)₃ pressure. Equivalent, independent surface sites cycle through three steps: Al(CH₃)₃ adsorption, ligand exchange releasing Ga(CH₃)₃, and AlF₃ desorption. Their forward rates per site in the starting state are u1, u2, u3, their backward rates w1, w2, w3; u1 = k1·pl, with k1 the adsorption rate constant. The weights D1, D2, D3, divided by their sum, are the steady fractions of sites awaiting steps 1, 2, 3. Jswept is the steady net rate per site with products swept away, and pstar the Al(CH₃)₃ pressure at half saturation of Jswept.

At equilibrium in a closed vessel with AlF₃ initially at pressure qq, the Ga(CH₃)₃ pressure xq obeys xq·(xq + qq) = kk·pl, where kk is the equilibrium constant times the standard pressure.
-/

open Real

namespace LigandExchangeEtchingOfGafSurface

/-- With the weights D2 and D3 of the three-step cycle, the unnormalised net rate of ligand exchange, u2·D2 − w2·D3, equals the product of the three forward rates minus the product of the three backward rates. -/
theorem exchange_step_unnormalised_net_rate (u1 u2 u3 w1 w2 w3 D2 D3 : ℝ) (hu1 : 0 < u1) (hu2 : 0 < u2) (hu3 : 0 < u3) (hw1 : 0 < w1)
    (hw2 : 0 < w2) (hw3 : 0 < w3) (eD2 : D2 = u3 * u1 + w2 * u1 + w2 * w3)
    (eD3 : D3 = u1 * u2 + w3 * u2 + w3 * w1) :
    u2 * D2 - w2 * D3 = u1 * u2 * u3 - w1 * w2 * w3 := by
  subst eD3 eD2
  ring

/-- With the weights D3 and D1 of the three-step cycle, the unnormalised net rate of AlF₃ desorption, u3·D3 − w3·D1, equals the product of the three forward rates minus the product of the three backward rates. -/
theorem desorption_step_unnormalised_net_rate (u1 u2 u3 w1 w2 w3 D1 D3 : ℝ) (hu1 : 0 < u1) (hu2 : 0 < u2) (hu3 : 0 < u3) (hw1 : 0 < w1)
    (hw2 : 0 < w2) (hw3 : 0 < w3) (eD1 : D1 = u2 * u3 + w1 * u3 + w1 * w2)
    (eD3 : D3 = u1 * u2 + w3 * u2 + w3 * w1) :
    u3 * D3 - w3 * D1 = u1 * u2 * u3 - w1 * w2 * w3 := by
  subst eD3 eD1
  ring

/-- For the Ga(CH₃)₃ pressure xq = (√(qq² + 4·kk·pl) − qq)/2, the derivative of ln xq with respect to ln pl at fixed kk and qq, written as pl·(dxq/dpl)/xq, equals (xq + qq)/(2·xq + qq). -/
theorem local_pressure_exponent_with_initial_alf3 (pl kk qq xq : ℝ) (hpl : 0 < pl) (hkk : 0 < kk) (hqq : 0 < qq) (hne : xq ≠ 0)
    (hne1 : 2 * xq + qq ≠ 0) (exq : xq = (√(qq ^ 2 + 4 * kk * pl) - qq) / 2) :
    pl * deriv (fun pl ↦ (√(qq ^ 2 + 4 * kk * pl) - qq) / 2) pl / xq = (xq + qq) / (2 * xq + qq) := by
  subst exq
  have hder : HasDerivAt (fun pl ↦ (√(qq ^ 2 + 4 * kk * pl) - qq) / 2) _ pl :=
    (((((hasDerivAt_id' _).const_mul (4 * kk)).const_add (qq ^ 2)).sqrt (by positivity)).sub_const qq).div_const 2
  rw [hder.deriv]
  grind

/-- With the products swept away (w2 = w3 = 0) and u1 = k1·pl, the net rate Jswept = (u1·D1 − w1·D2)/(D1 + D2 + D3) equals u2·u3/(u2 + u3) times pl/(pl + pstar), where pstar = u3·(u2 + w1)/(k1·(u2 + u3)). -/
theorem saturation_form_of_rate_with_products_swept_away (pl u2 u3 w1 k1 Jswept pstar : ℝ) (hpl : 0 < pl) (hu2 : 0 < u2) (hu3 : 0 < u3)
    (hw1 : 0 < w1) (hk1 : 0 < k1)
    (hne : u2 * u3 + w1 * u3 + w1 * 0 + (u3 * (k1 * pl) + 0 * (k1 * pl) + 0 * 0) + (k1 * pl * u2 + 0 * u2 + 0 * w1) ≠ 0)
    (eJswept : Jswept = (k1 * pl * (u2 * u3 + w1 * u3 + w1 * 0) - w1 * (u3 * (k1 * pl) + 0 * (k1 * pl) + 0 * 0)) / (u2 * u3 + w1 * u3 + w1 * 0 + (u3 * (k1 * pl) + 0 * (k1 * pl) + 0 * 0) + (k1 * pl * u2 + 0 * u2 + 0 * w1)))
    (epstar : pstar = u3 * (u2 + w1) / (k1 * (u2 + u3))) :
    Jswept = u2 * u3 / (u2 + u3) * pl / (pl + pstar) := by
  subst epstar eJswept
  field_simp
  ring

end LigandExchangeEtchingOfGafSurface
